import Mathlib

/-!
# Diffusion-controlled silicide growth: surface displacement and parabolic constants

A metal film of initial thickness HH reacts with a silicon substrate, a M + b Si → M_aSi_b, in flat, void-free layers, conserving atoms. The fixed volumes are vm per metal atom, vs per silicon atom and vf per silicide formula unit; hh is the metal thickness consumed. Growth is diffusion-controlled, with interfaces in local equilibrium, so a thickness (silicide formed or metal consumed) equals √(x0² + KK·tt) at time tt, where x0 is its initial value and KK its parabolic constant. In the Arrhenius theorem KK is instead the prefactor of the silicide's parabolic constant, and EE is the activation energy. th is the thermal energy k_B·T. DM and DS are the diffusivities of metal and silicon in the silicide. GG is the Gibbs energy released per formula unit formed from the elements, GP that released by CoSi + Si → CoSi₂.
-/

open Real

namespace DiffusionControlledSilicideGrowthSurfaceDisplacement

/-- The free surface starts at depth −HH below the original silicon surface and ends at a depth equal to the silicon consumed minus the silicide formed minus the remaining metal. Its downward displacement equals hh·(a·vm + b·vs − vf)/(a·vm). -/
theorem free_surface_displacement (a b vm vs vf hh HH : ℝ) (ha : 0 < a) (hb : 0 < b) (hvm : 0 < vm) (hvs : 0 < vs)
    (hvf : 0 < vf) (hhh : 0 < hh) (hHH : 0 < HH) :
    hh * b * vs / (a * vm) - hh * vf / (a * vm) - (HH - hh) + HH = hh * (a * vm + b * vs - vf) / (a * vm) := by
  field_simp
  ring

/-- A silicide thickness x = √(x0² + KK·tt) grows at the rate (KK/2)/x. -/
theorem parabolic_growth_rate (x0 tt KK : ℝ) (hx0 : 0 < x0) (htt : 0 < tt) (hKK : 0 < KK) :
    deriv (fun tt ↦ √(x0 ^ 2 + KK * tt)) tt = KK / 2 / √(x0 ^ 2 + KK * tt) := by
  have hder : HasDerivAt (fun tt ↦ √(x0 ^ 2 + KK * tt)) _ tt :=
    (((hasDerivAt_id' _).const_mul KK).const_add (x0 ^ 2)).sqrt (by positivity)
  rw [hder.deriv]
  ring

/-- Dividing the silicide's Arrhenius constant KK·exp(−EE/th) by the squared thickness ratio (vf/(a·vm))² gives the parabolic constant of the consumed metal. Its activation energy, th² times the derivative of its logarithm with respect to th, is still EE. -/
theorem arrhenius_activation_energy_unchanged_for_consumed_metal (a vm vf KK th EE : ℝ) (ha : 0 < a) (hvm : 0 < vm) (hvf : 0 < vf) (hKK : 0 < KK)
    (hth : 0 < th) (hEE : 0 < EE) :
    th ^ 2 * deriv (fun th ↦ log (KK * exp ((-EE) / th) / (vf / (a * vm)) ^ 2)) th = EE := by
  have hder : HasDerivAt (fun th ↦ log (KK * exp ((-EE) / th) / (vf / (a * vm)) ^ 2)) _ th :=
    ((((hasDerivAt_const _ (-EE)).fun_div (hasDerivAt_id' _) (by positivity)).exp.const_mul KK).div_const ((vf / (a * vm)) ^ 2)).log (by positivity)
  rw [hder.deriv]
  field_simp
  ring

/-- If the consumed metal thickness is h = √(x0² + KK·tt), with x0 and KK referring to the consumed metal, the square of the remaining thickness HH − h has the time derivative KK·(1 − HH/h). -/
theorem rate_of_squared_remaining_metal_thickness (HH x0 tt KK : ℝ) (hHH : 0 < HH) (hx0 : 0 < x0) (htt : 0 < tt) (hKK : 0 < KK) :
    deriv (fun tt ↦ (HH - √(x0 ^ 2 + KK * tt)) ^ 2) tt = KK * (1 - HH / √(x0 ^ 2 + KK * tt)) := by
  have hder : HasDerivAt (fun tt ↦ (HH - √(x0 ^ 2 + KK * tt)) ^ 2) _ tt :=
    (((((hasDerivAt_id' _).const_mul KK).const_add (x0 ^ 2)).sqrt (by positivity)).const_sub HH).fun_pow 2
  rw [hder.deriv]
  field_simp
  ring

/-- For CoSi₂ growing between cobalt and silicon (a = 1, b = 2), the expression (2·GG/th)·(DM/a + DS/b) for the parabolic constant of the silicide thickness reduces to (GG/th)·(2·DM + DS). -/
theorem cosi2_parabolic_constant_between_cobalt_and_silicon (GG DM DS th : ℝ) (hGG : 0 < GG) (hDM : 0 < DM) (hDS : 0 < DS) (hth : 0 < th) :
    2 * GG / th * (DM / 1 + DS / 2) = GG / th * (2 * DM + DS) := by
  ring

/-- At equal temperature and diffusivities, the parabolic constant (4·GP/th)·(2·DM + DS) of CoSi₂ between CoSi and silicon is 4·GP/GG times the constant (2·GG/th)·(DM + DS/2) of CoSi₂ between cobalt and silicon. -/
theorem ratio_of_cosi2_parabolic_constants_under_cosi_and_cobalt (GG GP DM DS th : ℝ) (hGG : 0 < GG) (hGP : 0 < GP) (hDM : 0 < DM) (hDS : 0 < DS)
    (hth : 0 < th) :
    4 * GP / th * (2 * DM + DS) / (2 * GG / th * (DM / 1 + DS / 2)) = 4 * GP / GG := by
  field_simp

end DiffusionControlledSilicideGrowthSurfaceDisplacement
